import Mathlib

/-!
# Fisher information and dead time in a Ramsey measurement on a singlet–triplet qubit

A two-electron double quantum dot is prepared in the singlet, evolves for time t, and is read out as singlet or triplet. The magnetic field difference between the dots sets the angular frequency, whose mean w is to be estimated. Gaussian frequency noise, constant within each shot, and symmetric readout errors give the contrast v = V₀ exp[−(t/T₂*)²], independent of w, with readout visibility V₀ and dephasing time T₂*. A singlet is recorded with probability pp = (1 + v cos(wt))/2. Fgen denotes the closed form of the Fisher information about w per shot, which is at most v²t².

With dead time t_d per shot, the information per unit elapsed time is at most v²t²/(t + t_d). In terms of x = t/T₂* and d = t_d/T₂*, this bound's logarithmic derivative with respect to x is 2/x − 4x − 1/(x + d).
-/

open Real

namespace FisherInformationAndDeadTimeIn

/-- For the singlet probability pp = (1 + v cos(wt))/2, with t, w, v positive and nonzero denominators, the Fisher information (∂pp/∂w)²/pp + (∂pp/∂w)²/(1 − pp) equals Fgen = v²t² sin²(wt)/(1 − v² cos²(wt)). The derivative is taken at fixed t and v. -/
theorem binary_readout_fisher_information_closed_form (t w v Fgen pp : ℝ) (ht : 0 < t) (hw : 0 < w) (hv : 0 < v)
    (hne : 1 - v ^ 2 * (cos (w * t)) ^ 2 ≠ 0) (hne1 : pp ≠ 0) (hne2 : 1 - pp ≠ 0)
    (eFgen : Fgen = v ^ 2 * t ^ 2 * (sin (w * t)) ^ 2 / (1 - v ^ 2 * (cos (w * t)) ^ 2))
    (epp : pp = (1 + v * cos (w * t)) / 2) :
    (deriv (fun w ↦ (1 + v * cos (w * t)) / 2) w) ^ 2 / pp + (deriv (fun w ↦ (1 + v * cos (w * t)) / 2) w) ^ 2 / (1 - pp) = Fgen := by
  subst epp eFgen
  have hder : HasDerivAt (fun w ↦ (1 + v * cos (w * t)) / 2) _ w :=
    ((((hasDerivAt_id' _).mul_const t).cos.const_mul v).const_add 1).div_const 2
  rw [hder.deriv]
  grind

/-- For positive scaled waiting time x and scaled dead time d, the expression 2/x − 4x − 1/(x + d) for the logarithmic derivative of the information-rate bound, multiplied by x(x + d), equals 2d(1 − 2x²) − x(4x² − 1). -/
theorem rate_bound_log_derivative_cleared_of_denominators (x d : ℝ) (hx : 0 < x) (hd : 0 < d) :
    (2 / x - 4 * x - 1 / (x + d)) * x * (x + d) = 2 * d * (1 - 2 * x ^ 2) - x * (4 * x ^ 2 - 1) := by
  field_simp
  ring

end FisherInformationAndDeadTimeIn
